import Mathlib

/-!
# Fall rates of the conduction–valence coupling in the eight-band wurtzite model

In the eight-band model of a wurtzite semiconductor without remote bands, coupling to the valence bands shifts a conduction electron's energy by ε (x in the theorems). The coupling functions along and across the c axis are F_z(ε) = E_pz(H+ε)/Q(ε) and F_⊥(ε) = (E_px/2)[1/(E_g+ε) + (G+ε)/Q(ε)], with Q(ε) = (G+ε)(H+ε) − 2Δ₃² and constant coupling energies E_pz, E_px. Δ₁ is the crystal-field parameter; Δ₂ and Δ₃ are the spin-orbit parameters along and across c. The relative fall rates λ = −F′(0)/F(0), differentiated with respect to ε, enter the first correction to the in-plane mass in a quantum well.

In the theorems, es is the band gap E_g, gs is G = E_g+Δ₁+Δ₂, hs is H = E_g+2Δ₂, ds is Δ₃, qs is Q = Q(0), and lamz is λ_z. The quantities es, gs, hs and ds are assumed positive, and denominators nonzero.
-/

open Real

namespace FallRatesOfTheConductionValence

/-- The relative fall rate at ε = 0 of (H+ε)/Q(ε), the coupling function along c without its constant factor E_pz, is λ_z = (H² + 2Δ₃²)/(HQ). -/
theorem axial_coupling_relative_fall_rate (gs hs ds qs lamz : ℝ) (hgs : 0 < gs) (hhs : 0 < hs) (hds : 0 < ds) (hne : hs * qs ≠ 0)
    (hne1 : (hs + 0) / ((gs + 0) * (hs + 0) - 2 * ds ^ 2) ≠ 0)
    (hne2 : (gs + 0) * (hs + 0) - 2 * ds ^ 2 ≠ 0) (eqs : qs = gs * hs - 2 * ds ^ 2)
    (elamz : lamz = (hs ^ 2 + 2 * ds ^ 2) / (hs * qs)) :
    (-deriv (fun x ↦ (hs + x) / ((gs + x) * (hs + x) - 2 * ds ^ 2)) 0) / ((hs + 0) / ((gs + 0) * (hs + 0) - 2 * ds ^ 2)) = lamz := by
  subst elamz eqs
  have hder : HasDerivAt (fun x ↦ (hs + x) / ((gs + x) * (hs + x) - 2 * ds ^ 2)) _ 0 :=
    ((hasDerivAt_id' _).const_add hs).fun_div ((((hasDerivAt_id' _).const_add gs).fun_mul ((hasDerivAt_id' _).const_add hs)).sub_const (2 * ds ^ 2)) (by positivity)
  rw [hder.deriv]
  grind

/-- With vanishing crystal-field and spin-orbit splittings (G = H = E_g, Δ₃ = 0), the expression λ_z = (H² + 2Δ₃²)/(HQ) for the fall rate along c equals 1/E_g. -/
theorem axial_fall_rate_eq_inverse_gap_without_splittings (es : ℝ) (hes : 0 < es) (hne : es * (es * es - 2 * 0 ^ 2) ≠ 0) :
    (es ^ 2 + 2 * 0 ^ 2) / (es * (es * es - 2 * 0 ^ 2)) = 1 / es := by
  field_simp
  ring

/-- With vanishing crystal-field and spin-orbit splittings (G = H = E_g, Δ₃ = 0), the expression λ_⊥ = [1/E_g² + (G² + 2Δ₃²)/Q²]/(1/E_g + G/Q) for the fall rate across c equals 1/E_g. -/
theorem in_plane_fall_rate_eq_inverse_gap_without_splittings (es : ℝ) (hes : 0 < es) (hne : 1 / es + es / (es * es - 2 * 0 ^ 2) ≠ 0)
    (hne1 : (es * es - 2 * 0 ^ 2) ^ 2 ≠ 0) (hne2 : es * es - 2 * 0 ^ 2 ≠ 0) :
    (1 / es ^ 2 + (es ^ 2 + 2 * 0 ^ 2) / (es * es - 2 * 0 ^ 2) ^ 2) / (1 / es + es / (es * es - 2 * 0 ^ 2)) = 1 / es := by
  field_simp
  ring

end FallRatesOfTheConductionValence
